import Mathlib

/-!
# Nitride film on silicon under nitrogen and argon: total pressure and reaction Gibbs energies

A nitride film MN on silicon can undergo silicidation, MN + 2 Si → MSi₂ + ½ N₂, and the silicon can undergo nitridation, 3 Si + 2 N₂ → Si₃N₄. The solids are pure, stoichiometric and of negligible volume. The gas is an ideal mixture of nN moles of N₂ and nA moles of inert argon in volume Vol at temperature Tt. Rg is the gas constant, ps the standard pressure, pp the nitrogen partial pressure, and mN and mA the standard chemical potentials of N₂ and argon.

The mixture's Helmholtz energy is taken as the sum of n·(m + Rg·Tt·(log(n·Rg·Tt/(ps·Vol)) − 1)) over (n, m) = (nN, mN) and (nA, mA), with log the natural logarithm. Per mole of reaction, silicidation and nitridation have standard Gibbs energies g1 and g2, and their Gibbs energies are taken as ΔG₁ = g1 + Rg·Tt·log(pp/ps)/2 and ΔG₂ = g2 − 2·Rg·Tt·log(pp/ps).
-/

open Real

namespace NitrideFilmOnSiliconUnderNitrogen

/-- The total pressure, minus the derivative of the mixture's Helmholtz energy with respect to volume at fixed temperature and amounts, equals (nN + nA)·Rg·Tt/Vol. -/
theorem total_pressure_counts_both_gases (nN nA Vol Rg Tt ps mN mA : ℝ) (hnN : 0 < nN) (hnA : 0 < nA) (hVol : 0 < Vol)
    (hRg : 0 < Rg) (hTt : 0 < Tt) (hps : 0 < ps) :
    -deriv (fun Vol ↦ nN * (mN + Rg * Tt * (log (nN * Rg * Tt / (ps * Vol)) - 1)) + nA * (mA + Rg * Tt * (log (nA * Rg * Tt / (ps * Vol)) - 1))) Vol = (nN + nA) * Rg * Tt / Vol := by
  have hder : HasDerivAt (fun Vol ↦ nN * (mN + Rg * Tt * (log (nN * Rg * Tt / (ps * Vol)) - 1)) + nA * (mA + Rg * Tt * (log (nA * Rg * Tt / (ps * Vol)) - 1))) _ Vol :=
    (((((((hasDerivAt_const _ (nN * Rg * Tt)).fun_div ((hasDerivAt_id' _).const_mul ps) (by positivity)).log (by positivity)).sub_const 1).const_mul (Rg * Tt)).const_add mN).const_mul nN).fun_add (((((((hasDerivAt_const _ (nA * Rg * Tt)).fun_div ((hasDerivAt_id' _).const_mul ps) (by positivity)).log (by positivity)).sub_const 1).const_mul (Rg * Tt)).const_add mA).const_mul nA)
  rw [hder.deriv]
  field_simp
  ring

/-- Four times the Gibbs energy of silicidation plus that of nitridation, 4ΔG₁ + ΔG₂, equals 4·g1 + g2 at every positive nitrogen partial pressure. -/
theorem nitrogen_pressure_cancels_in_four_silicidations_plus_nitridation (Rg Tt ps pp g1 g2 : ℝ) (hRg : 0 < Rg) (hTt : 0 < Tt) (hps : 0 < ps) (hpp : 0 < pp) :
    4 * (g1 + Rg * Tt * log (pp / ps) / 2) + (g2 - 2 * Rg * Tt * log (pp / ps)) = 4 * g1 + g2 := by
  ring

end NitrideFilmOnSiliconUnderNitrogen
